import Mathlib

/-!
# Pinned free field of a spin-chain segment: source flux, background gradient and boundary dimensions

A spin-1/2 chain segment of length L is modelled by a free field θ with action (1/(2πx))∫(∇θ)², pinned to 0 and πm at its ends. Here x is the scaling dimension of the alternating bond energy, and m is the z-component of the total spin. The segment's imaginary-time strip is mapped conformally to the upper half-plane z = X + iY. There θ is a background mα, with polar angle α = π/2 − arctan(X/Y), plus fluctuations whose correlation G solves −∇²G = πx δ²(z−z′). G consists of an image term and the direct term −(x/2) ln(rho), where rho = |z−z′| is the distance from the source. The background's action gives the boundary scaling dimension h(m) = m²/(2x). The lowest level at given m has energy h(m)·πħv/L plus an m-independent constant, where v is the excitation velocity.
-/

open Real

namespace PinnedFreeFieldOfASpin

/-- For x > 0 and rho > 0, minus the radial derivative of the direct term −(x/2) ln(rho), multiplied by the circumference 2π·rho, equals the source strength πx. -/
theorem flux_of_direct_correlation_term_eq_source_strength (x rho : ℝ) (hx : 0 < x) (hrho : 0 < rho) :
    (-2) * π * rho * deriv (fun rho ↦ (-x) / 2 * log rho) rho = π * x := by
  have hder : HasDerivAt (fun rho ↦ (-x) / 2 * log rho) _ rho :=
    ((hasDerivAt_id' _).log (by positivity)).const_mul ((-x) / 2)
  rw [hder.deriv]
  field_simp

/-- For m > 0 and in the quadrant X > 0, Y > 0, the squared gradient of the background field mα equals m²/(X² + Y²). -/
theorem squared_gradient_of_background_field (X Y m : ℝ) (hX : 0 < X) (hY : 0 < Y) (hm : 0 < m) :
    (deriv (fun X ↦ m * (π / 2 - arctan (X / Y))) X) ^ 2 + (deriv (fun Y ↦ m * (π / 2 - arctan (X / Y))) Y) ^ 2 = m ^ 2 / (X ^ 2 + Y ^ 2) := by
  have hder1 : HasDerivAt (fun X ↦ m * (π / 2 - arctan (X / Y))) _ X :=
    (((hasDerivAt_id' _).div_const Y).arctan.const_sub (π / 2)).const_mul m
  have hder2 : HasDerivAt (fun Y ↦ m * (π / 2 - arctan (X / Y))) _ Y :=
    (((hasDerivAt_const _ X).fun_div (hasDerivAt_id' _) (by positivity)).arctan.const_sub (π / 2)).const_mul m
  rw [hder1.deriv, hder2.deriv]
  field_simp
  ring

/-- For x > 0 and m > 0, the boundary scaling dimensions h(m + 1) and h(m) differ by (2m + 1)/(2x). -/
theorem difference_of_successive_boundary_dimensions (x m : ℝ) (hx : 0 < x) (hm : 0 < m) :
    (m + 1) ^ 2 / (2 * x) - m ^ 2 / (2 * x) = (2 * m + 1) / (2 * x) := by
  ring

end PinnedFreeFieldOfASpin
